import Mathlib

/-!
# Surface strain of a film on a bent foil

A film bonded to a foil is bent into a circular arc. Both layers are homogeneous, isotropic, linearly elastic, initially stress-free and thin compared with the radius. Cross-sections stay plane and normal; axial strain, normal-to-sheet stress and net force along the arc vanish.

Heights run from the foil's bare face: z is a material line's height, zc that of the neutral plane, whose length is unchanged. Rs > 0 is the magnitude of the neutral plane's radius. A segment of initial length L subtends the angle L/Rs.

The film-to-foil thickness ratio is nr, and mr is the film-to-foil ratio of plane-strain moduli E/(1 − ν²) (Young's modulus E, Poisson's ratio ν). Fs is the strain at the film's free surface in units of (total thickness)/(2 × signed radius). Force balance gives Fs = (1 + 2·nr + mr·nr²)/((1 + nr)(1 + mr·nr)), taken as given here.
-/

open Real

namespace SurfaceStrainOfAFilmOn

/-- With the film on the convex side, the line at height z becomes an arc of radius Rs + z − zc and angle L/Rs. Its relative change of length is (z − zc)/Rs. -/
theorem strain_profile_film_on_convex_side (z zc Rs L : ℝ) (hz : 0 < z) (hzc : 0 < zc) (hRs : 0 < Rs) (hL : 0 < L) :
    ((Rs + z - zc) * (L / Rs) - L) / L = (z - zc) / Rs := by
  field_simp
  ring

/-- With the film on the concave side, the line at height z becomes an arc of radius Rs − (z − zc) and angle L/Rs. Its relative change of length is z − zc divided by the signed radius −Rs. -/
theorem strain_profile_film_on_concave_side (z zc Rs L : ℝ) (hz : 0 < z) (hzc : 0 < zc) (hRs : 0 < Rs) (hL : 0 < L) (hne : -Rs ≠ 0) :
    ((Rs - (z - zc)) * (L / Rs) - L) / L = (z - zc) / (-Rs) := by
  field_simp
  ring

/-- The surface strain factor Fs minus 1, its value for a homogeneous sheet, equals nr(1 − mr)/((1 + nr)(1 + mr·nr)). -/
theorem surface_strain_factor_minus_one (mr nr Fs : ℝ) (hmr : 0 < mr) (hnr : 0 < nr)
    (eFs : Fs = (1 + 2 * nr + mr * nr ^ 2) / ((1 + nr) * (1 + mr * nr))) :
    Fs - 1 = nr * (1 - mr) / ((1 + nr) * (1 + mr * nr)) := by
  subst eFs
  field_simp
  ring

/-- At fixed thickness ratio nr, the derivative of the surface strain factor with respect to the modulus ratio mr is −nr/(1 + mr·nr)². -/
theorem surface_strain_factor_deriv_modulus_ratio (mr nr : ℝ) (hmr : 0 < mr) (hnr : 0 < nr) :
    deriv (fun mr ↦ (1 + 2 * nr + mr * nr ^ 2) / ((1 + nr) * (1 + mr * nr))) mr = (-nr) / (1 + mr * nr) ^ 2 := by
  have hder : HasDerivAt (fun mr ↦ (1 + 2 * nr + mr * nr ^ 2) / ((1 + nr) * (1 + mr * nr))) _ mr :=
    (((hasDerivAt_id' _).mul_const (nr ^ 2)).const_add (1 + 2 * nr)).fun_div ((((hasDerivAt_id' _).mul_const nr).const_add 1).const_mul (1 + nr)) (by positivity)
  rw [hder.deriv]
  field_simp
  ring

/-- One minus the surface strain factor Fs equals (mr − 1)/(1 + mr + mr·nr + 1/nr). -/
theorem one_minus_surface_strain_factor (mr nr Fs : ℝ) (hmr : 0 < mr) (hnr : 0 < nr)
    (eFs : Fs = (1 + 2 * nr + mr * nr ^ 2) / ((1 + nr) * (1 + mr * nr))) :
    1 - Fs = (mr - 1) / (1 + mr + mr * nr + 1 / nr) := by
  subst eFs
  field_simp
  ring

/-- At the thickness ratio nr = 1/√mr, the surface strain factor equals 2/(1 + √mr). -/
theorem surface_strain_factor_at_inverse_sqrt_modulus_ratio (mr : ℝ) (hmr : 0 < mr) :
    (1 + 2 * (1 / √mr) + mr * (1 / √mr) ^ 2) / ((1 + 1 / √mr) * (1 + mr * (1 / √mr))) = 2 / (1 + √mr) := by
  grind

end SurfaceStrainOfAFilmOn
